import Mathlib

/-!
# Radiative warm-up of a plate: two steps toward the warm-up time

A flat, opaque plate of uniform temperature T and constant heat capacity C per unit area absorbs a constant flux q > 0 from a plasma and arriving particles. It exchanges thermal radiation with black walls at the fixed temperature w. Its faces are grey, with emissivities e_f and e_b, and other heat losses are left out. The energy balance is C dT/dt = q − a(T⁴ − w⁴), with a = σ(e_f + e_b) and σ the Stefan–Boltzmann constant.

In the theorems, u is T divided by the steady temperature, at which dT/dt = 0. The coefficient b is a/q, and x is the temperature rise T − w. The time per unit temperature rise is C/q times 1/(1 − b((w + x)⁴ − w⁴)).
-/

open Real

namespace RadiativeWarmUpOfAPlate

/-- For a positive temperature ratio u other than 1, the integrand 1/(1 − u⁴) of the warm-up time equals half the sum of 1/(1 − u²) and 1/(1 + u²). -/
theorem warmup_integrand_partial_fractions (u : ℝ) (hu : 0 < u) (hne : 1 - u ^ 4 ≠ 0) (hne1 : 1 - u ^ 2 ≠ 0) :
    1 / (1 - u ^ 4) = (1 / (1 - u ^ 2) + 1 / (1 + u ^ 2)) / 2 := by
  field_simp
  ring

/-- The factor 1/(1 − b((w + x)⁴ − w⁴)) in the time per unit temperature rise has the derivative 4bw³ with respect to the rise x at x = 0, where the plate is at the wall temperature. -/
theorem deriv_time_per_rise_factor_at_wall_temperature (b w : ℝ) (hb : 0 < b) (hw : 0 < w) (hne : 1 - b * ((w + 0) ^ 4 - w ^ 4) ≠ 0) :
    deriv (fun x ↦ 1 / (1 - b * ((w + x) ^ 4 - w ^ 4))) 0 = 4 * b * w ^ 3 := by
  have hder : HasDerivAt (fun x ↦ 1 / (1 - b * ((w + x) ^ 4 - w ^ 4))) _ 0 :=
    (hasDerivAt_const _ 1).fun_div ((((((hasDerivAt_id' _).const_add w).fun_pow 4).sub_const (w ^ 4)).const_mul b).const_sub 1) (by positivity)
  rw [hder.deriv]
  ring

end RadiativeWarmUpOfAPlate
